import Mathlib

/-!
# Discharge of a storage node through a subthreshold transistor without barrier lowering

A storage node of constant capacitance Cc is written to the voltage y0 and then discharges through a transistor in weak inversion, its sole leakage path. The current is taken as Jc·(1 − exp(−V/u)), where V is the node voltage, u = kT/q the thermal voltage and Jc the off-current. The premise is that Jc stays constant during the decay, which holds in this model only without drain-induced barrier lowering. With s the time since writing, the charge balance is Cc·dV/ds = −Jc·(1 − exp(−V/u)).

The theorems concern the decay curve V(s) = u·log A(s), where A(s) = 1 + (exp(y0/u) − 1)·exp(−Jc·s/(Cc·u)), so that 1/A = exp(−V/u). The symbol w0 = y0/u is the written voltage in units of the thermal voltage.
-/

open Real

namespace DischargeOfAStorageNodeThrough

/-- At positive times s, the decay curve V = u·log A satisfies Cc·dV/ds = −Jc·(1 − 1/A), the charge balance with a constant off-current Jc. -/
theorem decay_curve_satisfies_constant_off_current_charge_balance (s y0 Cc Jc u : ℝ) (hs : 0 < s) (hy0 : 0 < y0) (hCc : 0 < Cc) (hJc : 0 < Jc) (hu : 0 < u)
    (hne : 1 + (exp (y0 / u) - 1) * exp ((-Jc) * s / (Cc * u)) ≠ 0) :
    Cc * deriv (fun s ↦ u * log (1 + (exp (y0 / u) - 1) * exp ((-Jc) * s / (Cc * u)))) s = (-Jc) * (1 - 1 / (1 + (exp (y0 / u) - 1) * exp ((-Jc) * s / (Cc * u)))) := by
  have hder : HasDerivAt (fun s ↦ u * log (1 + (exp (y0 / u) - 1) * exp ((-Jc) * s / (Cc * u)))) _ s :=
    ((((((hasDerivAt_id' _).const_mul (-Jc)).div_const (Cc * u)).exp.const_mul (exp (y0 / u) - 1)).const_add 1).log hne).const_mul u
  rw [hder.deriv]
  grind

/-- At time zero, the decay curve in units of the thermal voltage equals the written voltage w0. -/
theorem decay_curve_starts_at_written_voltage (w0 : ℝ) (hw0 : 0 < w0) :
    log (1 + (exp w0 - 1) * exp (-0)) = w0 := by
  norm_num

end DischargeOfAStorageNodeThrough
